import Mathlib

/-!
# Steps in the Epstein–Schwarzschild derivation of the linear Stark effect

An electron (mass m1, charge −e) and a nucleus (mass m2, charge Zs·e) move nonrelativistically in a weak uniform field F along z. Their centre of mass has height zc; the electron is at height zr above the nucleus and distance r from it. The relative motion has Hamiltonian p²/(2·ms)−ks/r+fs·zr and energy En, with reduced mass ms, ks=Zs·e²/(4πε₀) and fs=eF·(m2+Zs·m1)/(m1+m2). It separates in the parabolic coordinates xi=r+zr and et=r−zr, with separation constants k1s and ks−k1s. For bound motion, ka=√(−ms·En/2), and I1, I2 are the actions (1/2π)∮p·dx of xi, et. Further, I3=|L_z|, where L is the angular momentum, and I=I1+I2+I3.

K is the Runge–Lenz vector, scaled to length I times the eccentricity. Orbit averaging gives dK/dts=−ws·ẑ×L and dL/dts=−ws·ẑ×K, with time ts and precession angular frequency ws=3·fs·I/(2·ms·ks). Kx, Ky, Lx, Ly are components at ts=0.
-/

open Real

namespace StepsInTheEpsteinSchwarzschildDerivation

/-- The energy of the two charges in the field, divided by eF, is the electron's height minus Zs times the height of the nucleus. It equals (1 − Zs)·zc plus zr·(m2 + Zs·m1)/(m1 + m2). -/
theorem field_energy_splits_into_centre_of_mass_and_relative_terms (m1 m2 Zs zc zr : ℝ) (hm1 : 0 < m1) (hm2 : 0 < m2) (hZs : 0 < Zs) :
    zc + m2 * zr / (m1 + m2) - Zs * (zc - m1 * zr / (m1 + m2)) = (1 - Zs) * zc + zr * (m2 + Zs * m1) / (m1 + m2) := by
  ring

/-- The squared derivatives with respect to xi of the distance from the axis, √(xi·et), and of the height, (xi − et)/2, add up to the metric coefficient (xi + et)/(4·xi). -/
theorem parabolic_metric_coefficient_of_xi (xi et : ℝ) (hxi : 0 < xi) (het : 0 < et) :
    (deriv (fun xi ↦ √(xi * et)) xi) ^ 2 + (deriv (fun xi ↦ (xi - et) / 2) xi) ^ 2 = (xi + et) / (4 * xi) := by
  have hder1 : HasDerivAt (fun xi ↦ √(xi * et)) _ xi :=
    ((hasDerivAt_id' _).mul_const et).sqrt (by positivity)
  have hder2 : HasDerivAt (fun xi ↦ (xi - et) / 2) _ xi :=
    ((hasDerivAt_id' _).sub_const et).div_const 2
  rw [hder1.deriv, hder2.deriv]
  field_simp
  rw [Real.sq_sqrt (by positivity)]
  ring

/-- Inserting the separated expressions for the squared momenta conjugate to xi and et, with separation constants k1s and ks − k1s, into the Hamiltonian in parabolic coordinates gives the energy En. -/
theorem separated_momenta_satisfy_energy_equation (xi et ms ks fs I3 k1s En : ℝ) (hxi : 0 < xi) (het : 0 < et) (hms : 0 < ms)
    (hks : 0 < ks) (hfs : 0 < fs) (hI3 : 0 < I3) (hk1s : 0 < k1s) :
    2 * (xi * (ms * En / 2 + ms * k1s / xi - I3 ^ 2 / (4 * xi ^ 2) - ms * fs * xi / 4) + et * (ms * En / 2 + ms * (ks - k1s) / et - I3 ^ 2 / (4 * et ^ 2) + ms * fs * et / 4)) / (ms * (xi + et)) + I3 ^ 2 / (2 * ms * xi * et) - 2 * ks / (xi + et) + fs * (xi - et) / 2 = En := by
  field_simp
  ring

/-- When ms·k1s takes the value ka·I3 + ms·fs·I3²/(16·ka²), its first-order value for I1 = 0, the squared momentum conjugate to xi vanishes at xi = I3/(2·ka): its other three terms balance the field term ms·fs·xi/4. -/
theorem xi_momentum_vanishes_at_zero_action_separation_constant (ms fs ka I3 : ℝ) (hms : 0 < ms) (hfs : 0 < fs) (hka : 0 < ka) (hI3 : 0 < I3) :
    (-ka ^ 2) + (ka * I3 + ms * fs * I3 ^ 2 / (16 * ka ^ 2)) / (I3 / (2 * ka)) - I3 ^ 2 / (4 * (I3 / (2 * ka)) ^ 2) = ms * fs * (I3 / (2 * ka)) / 4 := by
  field_simp
  ring

/-- The field term subtracted in the first-order action I1, evaluated at the zeroth-order value ms·k1s = ka·I3 for I1 = 0 and multiplied by 2·ka, equals ms·fs·I3²/(16·ka²), the field correction to ms·k1s. -/
theorem field_correction_to_separation_constant_at_zero_action (ms fs ka I3 : ℝ) (hms : 0 < ms) (hfs : 0 < fs) (hka : 0 < ka) (hI3 : 0 < I3) :
    2 * ka * ms * fs * (3 * I3 ^ 2 - I3 ^ 2) / (64 * ka ^ 3) = ms * fs * I3 ^ 2 / (16 * ka ^ 2) := by
  field_simp
  ring

/-- The squares of 2·I1 + I3 and 2·I2 + I3 differ by four times the total action I1 + I2 + I3 times I1 − I2. -/
theorem difference_of_squared_action_combinations (I1 I2 I3 : ℝ) (hI1 : 0 < I1) (hI2 : 0 < I2) (hI3 : 0 < I3) :
    (2 * I1 + I3) ^ 2 - (2 * I2 + I3) ^ 2 = 4 * (I1 + I2 + I3) * (I1 - I2) := by
  ring

/-- The x component of the precessing Runge–Lenz vector, Kx·cos(ws·ts) + Ly·sin(ws·ts), has time derivative ws·(Ly·cos(ws·ts) − Kx·sin(ws·ts)). -/
theorem time_derivative_of_runge_lenz_x_component (ws ts Kx Ly : ℝ) (hws : 0 < ws) :
    deriv (fun ts ↦ Kx * cos (ws * ts) + Ly * sin (ws * ts)) ts = ws * (Ly * cos (ws * ts) - Kx * sin (ws * ts)) := by
  have hder : HasDerivAt (fun ts ↦ Kx * cos (ws * ts) + Ly * sin (ws * ts)) _ ts :=
    (((hasDerivAt_id' _).const_mul ws).cos.const_mul Kx).fun_add (((hasDerivAt_id' _).const_mul ws).sin.const_mul Ly)
  rw [hder.deriv]
  ring

/-- The y component of the precessing Runge–Lenz vector, Ky·cos(ws·ts) − Lx·sin(ws·ts), has time derivative −ws·(Lx·cos(ws·ts) + Ky·sin(ws·ts)). -/
theorem time_derivative_of_runge_lenz_y_component (ws ts Ky Lx : ℝ) (hws : 0 < ws) :
    deriv (fun ts ↦ Ky * cos (ws * ts) - Lx * sin (ws * ts)) ts = (-ws) * (Lx * cos (ws * ts) + Ky * sin (ws * ts)) := by
  have hder : HasDerivAt (fun ts ↦ Ky * cos (ws * ts) - Lx * sin (ws * ts)) _ ts :=
    (((hasDerivAt_id' _).const_mul ws).cos.const_mul Ky).fun_sub (((hasDerivAt_id' _).const_mul ws).sin.const_mul Lx)
  rw [hder.deriv]
  ring

end StepsInTheEpsteinSchwarzschildDerivation
